import Mathlib

/-!
# Capillary levelling of a rippled viscous film

A small ripple amp·cos(kx), of wavenumber k, decays on an incompressible Newtonian film of mean depth hs, viscosity eta and surface tension gam. The base is rigid, impermeable and no-slip; the surface is shear-free. Inertia, gravity and long-range forces are omitted, and the flow is first order in amp.

The scaled height is sg = kz, with z measured from the base. The vertical velocity is W·cos(kx), where W = Ac·(sinh(sg) − sg·cosh(sg)) + Bc·sg·sinh(sg), with height-independent coefficients Ac and Bc. Both Hs and q denote the scaled depth k·hs. The depth factor is f(q) = (sinh(q)·cosh(q) − q)/(cosh²(q) + q²), with value fq and denominator Dq. The amplitude's decay rate is Gs = gam·k·f(Hs)/(2·eta), and Vs = gam·k·amp/(2·eta) is a velocity scale. The forms of W and Gs are taken as given.
-/

open Real

namespace CapillaryLevellingOfARippledViscous

/-- For any coefficients Ac and Bc, the vertical velocity amplitude W is zero at the base, sg = 0. -/
theorem vertical_velocity_vanishes_at_base (Ac Bc : ℝ) :
    Ac * (sinh 0 - 0 * cosh 0) + Bc * 0 * sinh 0 = 0 := by
  norm_num

/-- For any coefficients Ac and Bc, the derivative of W with respect to the scaled height sg is zero at the base. -/
theorem vertical_velocity_derivative_vanishes_at_base (Ac Bc : ℝ) :
    deriv (fun sg ↦ Ac * (sinh sg - sg * cosh sg) + Bc * sg * sinh sg) 0 = 0 := by
  have hder : HasDerivAt (fun sg ↦ Ac * (sinh sg - sg * cosh sg) + Bc * sg * sinh sg) _ 0 :=
    (((hasDerivAt_id' _).sinh.fun_sub ((hasDerivAt_id' _).fun_mul (hasDerivAt_id' _).cosh)).const_mul Ac).fun_add (((hasDerivAt_id' _).const_mul Bc).fun_mul (hasDerivAt_id' _).sinh)
  rw [hder.deriv]
  norm_num

/-- For sg > 0, the derivative of W with respect to sg is −Ac·sg·sinh(sg) + Bc·(sinh(sg) + sg·cosh(sg)). -/
theorem vertical_velocity_derivative_above_base (sg Ac Bc : ℝ) (hsg : 0 < sg) :
    deriv (fun sg ↦ Ac * (sinh sg - sg * cosh sg) + Bc * sg * sinh sg) sg = (-Ac) * sg * sinh sg + Bc * (sinh sg + sg * cosh sg) := by
  have hder : HasDerivAt (fun sg ↦ Ac * (sinh sg - sg * cosh sg) + Bc * sg * sinh sg) _ sg :=
    (((hasDerivAt_id' _).sinh.fun_sub ((hasDerivAt_id' _).fun_mul (hasDerivAt_id' _).cosh)).const_mul Ac).fun_add (((hasDerivAt_id' _).const_mul Bc).fun_mul (hasDerivAt_id' _).sinh)
  rw [hder.deriv]
  ring

/-- The decay rate with the depth factor replaced by its thin-film form (2/3)·Hs³ equals gam·hs³·k⁴/(3·eta). -/
theorem thin_film_rate_in_terms_of_depth_and_wavenumber (k eta gam hs Hs : ℝ) (hk : 0 < k) (heta : 0 < eta) (hgam : 0 < gam) (hhs : 0 < hs)
    (eHs : Hs = k * hs) :
    gam * k / (2 * eta) * (2 / 3) * Hs ^ 3 = gam * hs ^ 3 * k ^ 4 / (3 * eta) := by
  subst eHs
  ring

/-- At any positive scaled depth q, the depth factor fq falls short of 1 by (cosh(q)·exp(−q) + q + q²)/Dq. -/
theorem one_minus_depth_factor_eq (q Dq fq : ℝ) (hq : 0 < q) (eDq : Dq = (cosh q) ^ 2 + q ^ 2)
    (efq : fq = (sinh q * cosh q - q) / ((cosh q) ^ 2 + q ^ 2)) :
    1 - fq = (cosh q * exp (-q) + q + q ^ 2) / Dq := by
  subst efq eDq
  simp only [Real.sinh_eq, Real.cosh_eq, Real.tanh_eq_sinh_div_cosh]
  field_simp
  ring

/-- The rate of surface energy release per unit area of base, written as 2·Gs times the excess surface energy gam·k²·amp²/4, equals eta·k·Vs²·f(Hs). -/
theorem surface_energy_release_rate_in_terms_of_velocity_scale (k eta gam amp hs Hs Gs Vs : ℝ) (hk : 0 < k) (heta : 0 < eta) (hgam : 0 < gam)
    (hamp : 0 < amp) (hhs : 0 < hs) (eHs : Hs = k * hs)
    (eGs : Gs = gam * k / (2 * eta) * ((sinh Hs * cosh Hs - Hs) / ((cosh Hs) ^ 2 + Hs ^ 2)))
    (eVs : Vs = gam * k * amp / (2 * eta)) :
    2 * Gs * gam * k ^ 2 * amp ^ 2 / 4 = eta * k * Vs ^ 2 * ((sinh Hs * cosh Hs - Hs) / ((cosh Hs) ^ 2 + Hs ^ 2)) := by
  subst eVs eGs eHs
  field_simp
  ring

end CapillaryLevellingOfARippledViscous
